import Mathlib

/-!
# Inversion of antisymmetrised two-electron products on two identical nuclei

Two identical nuclei are fixed on the z axis, A at −d and B at +d, so d is half their separation. Each atom has one electron (N = 1), and z1 and z2 are the electron coordinates along the axis. The model orbitals are s(z) = exp(−z²), with parity +1, and p(z) = z·exp(−z²), with parity −1. On the nuclei they become sᴬ(z) = s(z + d) and sᴮ(z) = s(z − d), and likewise for p.

The unnormalised antisymmetrised product is |α; β⟩ = αᴬ(z1)βᴮ(z2) − αᴬ(z2)βᴮ(z1). Dps is |p; s⟩ and Dss is |s; s⟩. Inversion I through the midpoint replaces z1, z2 by −z1, −z2. The theorems check two instances of I|α; β⟩ = p₁p₂(−1)ᴺ|β; α⟩, where p₁ and p₂ are the parities of α and β. This relation underlies the Wigner–Witmer g and u labels. Both are stated for positive z1, z2 and d.
-/

open Real

namespace InversionOfAntisymmetrisedTwoElectronProducts

/-- Inverting the antisymmetrised product with s on A and p on B gives Dps, the product with p on A and s on B. The factor is 1·(−1)·(−1) = +1: the parity of s, the parity of p and the sign of one electron exchange. -/
theorem inversion_swaps_s_and_p_between_nuclei (z1 z2 d Dps : ℝ) (hz1 : 0 < z1) (hz2 : 0 < z2) (hd : 0 < d)
    (eDps : Dps = (z1 + d) * exp (-(z1 + d) ^ 2) * exp (-(z2 - d) ^ 2) - (z2 + d) * exp (-(z2 + d) ^ 2) * exp (-(z1 - d) ^ 2)) :
    exp (-((-z1) + d) ^ 2) * ((-z2) - d) * exp (-((-z2) - d) ^ 2) - exp (-((-z2) + d) ^ 2) * ((-z1) - d) * exp (-((-z1) - d) ^ 2) = 1 * (-1) * (-1) * Dps := by
  subst eDps
  ring

/-- The antisymmetrised product Dss, with the same s orbital on both nuclei, changes sign under inversion through the midpoint. -/
theorem antisymmetrised_ss_product_is_ungerade (z1 z2 d Dss : ℝ) (hz1 : 0 < z1) (hz2 : 0 < z2) (hd : 0 < d)
    (eDss : Dss = exp (-(z1 + d) ^ 2) * exp (-(z2 - d) ^ 2) - exp (-(z2 + d) ^ 2) * exp (-(z1 - d) ^ 2)) :
    exp (-((-z1) + d) ^ 2) * exp (-((-z2) - d) ^ 2) - exp (-((-z2) + d) ^ 2) * exp (-((-z1) - d) ^ 2) = (-1) * Dss := by
  subst eDss
  ring

end InversionOfAntisymmetrisedTwoElectronProducts
